import Mathlib

/-!
# Effective mass of a wide Holstein polaron in one dimension

An electron on a chain of segments of length a, such as a narrow graphene nanoribbon, widens the segments it occupies and carries this distortion along. The lattice is classical, its breathing quantum is small compared with the electron's excitation energy, and the polaron is wide and moves slowly.

Neighbouring segments are joined by the hopping energy −t, which gives the bare band mass hb²/(2·t·a²), with hb the reduced Planck constant. The polaron advances by u segments per unit time, so its velocity is a·u, and q is the electron's wave number per segment. Each segment has a breathing mode of angular frequency w and stiffness K. Widening by x lowers the orbital energy by A·x, and Ep = A²/(2K) is the coupling energy. The static electron amplitude is proportional to sech(kap·s), with s counted in segments. The moving distortion contributes the lattice mass mLs.
-/

open Real

namespace EffectiveMassOfAWideHolstein

/-- For the wave number q = hb·u/(2t), the energy t·q² equals the kinetic energy of a particle with the bare band mass and the polaron's velocity a·u. -/
theorem phase_energy_eq_band_mass_kinetic_energy (t u hb a q : ℝ) (ht : 0 < t) (hu : 0 < u) (hhb : 0 < hb) (ha : 0 < a)
    (eq : q = hb * u / (2 * t)) :
    t * q ^ 2 = hb ^ 2 / (2 * t * a ^ 2) * (a * u) ^ 2 / 2 := by
  subst eq
  field_simp

/-- With kap = Ep/(2t), the lattice mass 8·Ep·kap³/(15·w²·a²) equals Ep⁴/(15·t³·w²·a²). -/
theorem lattice_mass_in_terms_of_coupling_energy (t Ep w a kap mLs : ℝ) (ht : 0 < t) (hEp : 0 < Ep) (hw : 0 < w) (ha : 0 < a)
    (ekap : kap = Ep / (2 * t)) (emLs : mLs = 2 * Ep / (w ^ 2 * a ^ 2) * 4 * kap ^ 3 / 15) :
    mLs = Ep ^ 4 / (15 * t ^ 3 * w ^ 2 * a ^ 2) := by
  subst emLs ekap
  ring

/-- With this lattice mass, the ratio of the polaron's total mass to the bare band mass is 1 + (32/15)·λ⁴·(t/(hb·w))², where λ = Ep/(2t). -/
theorem polaron_to_band_mass_ratio (t Ep hb w a kap mLs : ℝ) (ht : 0 < t) (hEp : 0 < Ep) (hhb : 0 < hb) (hw : 0 < w)
    (ha : 0 < a) (ekap : kap = Ep / (2 * t))
    (emLs : mLs = 2 * Ep / (w ^ 2 * a ^ 2) * 4 * kap ^ 3 / 15) :
    1 + mLs / (hb ^ 2 / (2 * t * a ^ 2)) = 1 + 32 * (Ep / (2 * t)) ^ 4 * (t / (hb * w)) ^ 2 / 15 := by
  subst emLs ekap
  field_simp
  ring

/-- The ratio of lattice mass to band mass, 2·Ep⁴/(15·t²·(hb·w)²), equals 32/15 times the square of η/(hb·w). Here η = Ep²/(4t) is the depth of the static polaron's electron level below the band edge. -/
theorem lattice_to_band_mass_ratio_in_terms_of_gap (t Ep hb w : ℝ) (ht : 0 < t) (hEp : 0 < Ep) (hhb : 0 < hb) (hw : 0 < w) :
    2 * Ep ^ 4 / (15 * t ^ 2 * (hb * w) ^ 2) = 32 * (Ep ^ 2 / (4 * t) / (hb * w)) ^ 2 / 15 := by
  ring

end EffectiveMassOfAWideHolstein
